import Mathlib

/-!
# Polarisation relaxation and noise in an oxide capacitor at fixed field and fixed displacement

A paraelectric oxide with classical nuclei fills an ideal plate capacitor in thermal equilibrium. Its electrons respond instantly and linearly; the nuclear part p of the polarisation (its value at zero field for the same nuclear positions) follows Debye dynamics. The relative permittivity is ei with clamped nuclei and ei + de in the static limit. td is the Debye time at fixed field, e0 the vacuum permittivity, ar the plate area, th the plate separation and u = k_B·T.

In the equivalent circuit, ci = e0·ei·ar/th lies parallel to a branch of c1 = e0·de·ar/th and the resistance rr = td/c1 in series. The resistance carries Nyquist noise.

tt is the time since a small displacement was removed, and pl is p at tt divided by that displacement. y is the variance of the total polarisation at fixed displacement, times ar·th/(e0·u).
-/

open Real

namespace PolarisationRelaxationAndNoiseInAn

/-- After the displacement is set to zero, an exponential decay of the nuclear polarisation with time constant td·ei/(ei + de) satisfies the Debye equation. The field in that equation is the one produced by the polarisation itself at zero displacement. -/
theorem exponential_decay_satisfies_debye_law_at_zero_displacement (ei de td tt e0 pl : ℝ) (hei : 0 < ei) (hde : 0 < de) (htd : 0 < td) (htt : 0 < tt)
    (he0 : 0 < e0) (epl : pl = de / (ei + de) * exp ((-tt) * (ei + de) / (td * ei))) :
    td * deriv (fun tt ↦ de / (ei + de) * exp ((-tt) * (ei + de) / (td * ei))) tt = (-pl) + e0 * de * (0 - pl) / (e0 * ei) := by
  subst epl
  have hder : HasDerivAt (fun tt ↦ de / (ei + de) * exp ((-tt) * (ei + de) / (td * ei))) _ tt :=
    (((hasDerivAt_id' _).fun_neg.mul_const (ei + de)).div_const (td * ei)).exp.const_mul (de / (ei + de))
  rw [hder.deriv]
  field_simp
  ring

/-- For isolated plates, the resistance times the series combination of the two capacitances equals the Debye time multiplied by the ratio of clamped-nuclei to static permittivity. -/
theorem decay_time_of_isolated_capacitor (ei de td e0 ar th c1 ci rr : ℝ) (hei : 0 < ei) (hde : 0 < de) (htd : 0 < td)
    (he0 : 0 < e0) (har : 0 < ar) (hth : 0 < th) (ec1 : c1 = e0 * de * ar / th)
    (eci : ci = e0 * ei * ar / th) (err : rr = td / c1) :
    rr / (1 / c1 + 1 / ci) = td * ei / (ei + de) := by
  subst err eci ec1
  field_simp

/-- The charge variance u·td/rr of the branch with connected plates, divided by the squared plate area, equals e0·u/(ar·th) times the difference between static and clamped-nuclei permittivity. -/
theorem polarisation_variance_with_connected_plates (de td e0 ar th u c1 rr : ℝ) (hde : 0 < de) (htd : 0 < td) (he0 : 0 < e0) (har : 0 < ar)
    (hth : 0 < th) (hu : 0 < u) (ec1 : c1 = e0 * de * ar / th) (err : rr = td / c1) :
    u * td / rr / ar ^ 2 = e0 * u * de / (ar * th) := by
  subst err ec1
  field_simp

/-- The charge variance of the branch with isolated plates, u times the series capacitance, is converted to a variance of the total polarisation through division by (ar·ei)². The result equals e0·u/(ar·th) times the difference between the inverse clamped-nuclei and inverse static permittivities. -/
theorem polarisation_variance_with_isolated_plates (ei de e0 ar th u c1 ci : ℝ) (hei : 0 < ei) (hde : 0 < de) (he0 : 0 < e0) (har : 0 < ar)
    (hth : 0 < th) (hu : 0 < u) (ec1 : c1 = e0 * de * ar / th) (eci : ci = e0 * ei * ar / th) :
    u * (1 / (1 / c1 + 1 / ci)) / (ar * ei) ^ 2 = e0 * u * (1 / ei - 1 / (ei + de)) / (ar * th) := by
  subst eci ec1
  field_simp
  ring

/-- With the clamped-nuclei permittivity held constant, the derivative of the static permittivity 1/(1/ei − y) with respect to the scaled variance y equals the square of the static permittivity. -/
theorem derivative_of_static_permittivity_by_scaled_variance (ei de : ℝ) (hei : 0 < ei) (hde : 0 < de) (hne : 1 / ei - (1 / ei - 1 / (ei + de)) ≠ 0) :
    deriv (fun y ↦ 1 / (1 / ei - y)) (1 / ei - 1 / (ei + de)) = (ei + de) ^ 2 := by
  have hder : HasDerivAt (fun y ↦ 1 / (1 / ei - y)) _ (1 / ei - 1 / (ei + de)) :=
    (hasDerivAt_const _ 1).fun_div ((hasDerivAt_id' _).const_sub (1 / ei)) (by positivity)
  rw [hder.deriv]
  norm_num

end PolarisationRelaxationAndNoiseInAn
